import Mathlib

/-!
# Dilute electrons in a Gaussian density of states

Non-interacting electrons in a disordered semiconductor are in thermal equilibrium at temperature T. Their density of states is a Gaussian in energy with standard deviation w. The energy y of an electron is measured upward from the centre of this Gaussian, and q is the chemical potential, measured from the same zero. The symbol b stands for 1/(kT), where k is Boltzmann's constant. A state holds at most one electron, so its occupation is the Fermi–Dirac function 1/(exp(b(y − q)) + 1). In the dilute limit the Boltzmann factor exp(−b(y − q)) replaces it. The average of exp(−b y) over the normalised density of states is Z, and its logarithm is taken to be b²w²/2.
-/

open Real

namespace DiluteElectronsInAGaussianDensity

/-- The energy-dependent exponent of the density of states times the Boltzmann factor equals that of a Gaussian of the same width w centred at −b w², plus a term independent of the energy. -/
theorem gaussian_boltzmann_exponent_complete_square (y w b : ℝ) (hw : 0 < w) (hb : 0 < b) :
    (-y ^ 2) / (2 * w ^ 2) - b * y = (-(y + b * w ^ 2) ^ 2) / (2 * w ^ 2) + b ^ 2 * w ^ 2 / 2 := by
  field_simp
  ring

/-- The ratio of the Fermi–Dirac occupation to the Boltzmann factor x = exp(−b(y − q)) is 1/(1 + x). Its derivative with respect to the energy y is b x/(1 + x)². -/
theorem deriv_fermi_dirac_boltzmann_ratio (y q b : ℝ) (hb : 0 < b) :
    deriv (fun y ↦ 1 / (1 + exp ((-b) * (y - q)))) y = b * exp ((-b) * (y - q)) / (1 + exp ((-b) * (y - q))) ^ 2 := by
  have hder : HasDerivAt (fun y ↦ 1 / (1 + exp ((-b) * (y - q)))) _ y :=
    (hasDerivAt_const _ 1).fun_div ((((hasDerivAt_id' _).sub_const q).const_mul (-b)).exp.const_add 1) (by positivity)
  rw [hder.deriv]
  ring

end DiluteElectronsInAGaussianDensity
